import Mathlib

/-!
# Phase and prefactor of the on-axis Fresnel integral behind a microlens

A plane wave of vacuum wavelength ll lights a thin circular lens of radius aa uniformly at normal incidence. The lens has a quadratic phase and geometric focal length ff, transmits nothing outside its rim, and is followed by a homogeneous, lossless medium of refractive index nn. The depth zz is measured along the axis from the lens. All five quantities are positive.

In the scalar paraxial model, with wavenumber k = 2π·nn/ll, the axial field is proportional to (k/zz) ∫ exp[i·k·ρ²/2·(1/zz − 1/ff)] ρ dρ, where the radius ρ runs from 0 to aa. The theorems rewrite the phase and the prefactor using two dimensionless quantities, which appear written out: b = π·nn·aa²/(2·ll·ff), which is π/2 times the Fresnel number nn·aa²/(ll·ff), and the defocus parameter x = b·(ff/zz − 1), positive before the geometric focus.
-/

open Real

namespace PhaseAndPrefactorOfTheOn

/-- At the rim of the lens, the phase k·aa²/2·(1/zz − 1/ff) of the on-axis Fresnel integrand equals 2x, twice the defocus parameter. -/
theorem rim_phase_eq_twice_defocus (aa ll nn ff zz : ℝ) (haa : 0 < aa) (hll : 0 < ll) (hnn : 0 < nn) (hff : 0 < ff)
    (hzz : 0 < zz) :
    2 * π * nn / ll * aa ^ 2 / 2 * (1 / zz - 1 / ff) = 2 * (π * nn * aa ^ 2 / (2 * ll * ff)) * (ff / zz - 1) := by
  field_simp

/-- The prefactor k·aa²/(2·zz) of the axial field amplitude equals 2(b + x). -/
theorem axial_prefactor_eq_twice_b_plus_defocus (aa ll nn ff zz : ℝ) (haa : 0 < aa) (hll : 0 < ll) (hnn : 0 < nn) (hff : 0 < ff)
    (hzz : 0 < zz) :
    2 * π * nn / ll * aa ^ 2 / (2 * zz) = 2 * (π * nn * aa ^ 2 / (2 * ll * ff) + π * nn * aa ^ 2 / (2 * ll * ff) * (ff / zz - 1)) := by
  field_simp
  ring

end PhaseAndPrefactorOfTheOn
